import Mathlib

/-!
# Energy identities for a normal–superconducting wall in Ginzburg–Landau theory

Ginzburg–Landau theory is assumed for a flat normal–superconducting wall at the critical field B_c. The coordinate x, in units of the coherence length ξ, increases toward the superconductor; k is κ = λ/ξ, with λ the penetration depth.

At one point, fv is the real order parameter f, fp = df/dx and fpp = d²f/dx². Av is the vector potential A in units of Φ₀/(2πξ), Φ₀ being the flux quantum, and Ap = dA/dx. The reduced field bv is b = B/B_c = −√2·κA′. The excess Gibbs energy density en, in units of B_c²/(2μ₀), is ε = 2f′²+(1−f²)²+2A²f²+b²−2b.

A0 is A at the last point where f equals a chosen value f0; y is A in the large-κ limit. The theorems take fv, fp, Av, Ap, k, f0, A0 and y positive (in the actual wall, A′ ≤ 0).
-/

open Real

namespace EnergyIdentitiesForANormalSuperconducting

/-- At a point where f, f′, A, A′ and κ are positive and the Ginzburg–Landau equation f″ = f³ − f + A²f holds, the energy density equals (1 − b)² − f⁴ + 2(f′² + f·f″). -/
theorem energy_density_given_order_parameter_equation (fv fp Av Ap k bv en fpp : ℝ) (hfv : 0 < fv) (hfp : 0 < fp) (hAv : 0 < Av) (hAp : 0 < Ap)
    (hk : 0 < k) (ebv : bv = (-√2) * k * Ap)
    (een : en = 2 * fp ^ 2 + (1 - fv ^ 2) ^ 2 + 2 * Av ^ 2 * fv ^ 2 + bv ^ 2 - 2 * bv)
    (efpp : fpp = fv ^ 3 - fv + Av ^ 2 * fv) :
    en = (1 - bv) ^ 2 - fv ^ 4 + 2 * (fp ^ 2 + fv * fpp) := by
  subst efpp een ebv
  ring

/-- For positive f and f′, the gradient and condensation terms 2f′² + (1 − f²)² equal the square (√2·f′ − 1 + f²)² plus 2√2·f′(1 − f²). -/
theorem order_parameter_terms_complete_square (fv fp : ℝ) (hfv : 0 < fv) (hfp : 0 < fp) :
    2 * fp ^ 2 + (1 - fv ^ 2) ^ 2 = (√2 * fp - 1 + fv ^ 2) ^ 2 + 2 * √2 * fp * (1 - fv ^ 2) := by
  grind

/-- For positive f, f′, A, A′ and κ, the energy density equals the two square terms 2(f′ − Af)² + (1 − f² − b)², plus (√2/κ − 2)·b·f², plus 2(A′f² + 2A·f·f′). -/
theorem energy_density_as_two_squares_plus_remainder (fv fp Av Ap k bv en : ℝ) (hfv : 0 < fv) (hfp : 0 < fp) (hAv : 0 < Av) (hAp : 0 < Ap)
    (hk : 0 < k) (ebv : bv = (-√2) * k * Ap)
    (een : en = 2 * fp ^ 2 + (1 - fv ^ 2) ^ 2 + 2 * Av ^ 2 * fv ^ 2 + bv ^ 2 - 2 * bv) :
    en = 2 * (fp - Av * fv) ^ 2 + (1 - fv ^ 2 - bv) ^ 2 + (√2 / k - 2) * bv * fv ^ 2 + 2 * (Ap * fv ^ 2 + 2 * Av * fv * fp) := by
  subst een ebv
  grind

/-- The four terms 2·A0·f0², −2√2·f0, 2κ·f0·A0² and −2√2·κ·A0, which enter the lower estimate of the wall energy, sum to −2(f0 + κ·A0)(√2 − f0·A0). -/
theorem lower_bound_contributions_factorise (k f0 A0 : ℝ) (hk : 0 < k) (hf0 : 0 < f0) (hA0 : 0 < A0) :
    2 * A0 * f0 ^ 2 - 2 * √2 * f0 + 2 * k * f0 * A0 ^ 2 - 2 * √2 * k * A0 = (-2) * (f0 + k * A0) * (√2 - f0 * A0) := by
  ring

/-- For the profile A² = f² − 1 − 2 ln f used at κ = 1/√2, the quantity (f/2)·d(A²)/df equals f² − 1 at every f > 0. -/
theorem half_f_mul_deriv_of_squared_potential_profile (fv : ℝ) (hfv : 0 < fv) :
    fv * deriv (fun fv ↦ fv ^ 2 - 1 - 2 * log fv) fv / 2 = fv ^ 2 - 1 := by
  have hder : HasDerivAt (fun fv ↦ fv ^ 2 - 1 - 2 * log fv) _ fv :=
    (((hasDerivAt_id' _).fun_pow 2).sub_const 1).fun_sub (((hasDerivAt_id' _).log (by positivity)).const_mul 2)
  rw [hder.deriv]
  field_simp
  ring

/-- With A = y > 0 and f² = 1 − y² inserted, the large-κ expression 2A²f² + (1 − f²)² for the squared field, namely 2y²(1 − y²) + y⁴, equals y²(2 − y²). -/
theorem large_kappa_squared_field_expression_simplifies (y : ℝ) (hy : 0 < y) :
    2 * y ^ 2 * (1 - y ^ 2) + y ^ 4 = y ^ 2 * (2 - y ^ 2) := by
  ring

end EnergyIdentitiesForANormalSuperconducting
